import Mathlib

/-!
# Strain of a wafer with stressed films on both faces

A thin elastic wafer (cubic or isotropic, thickness hh) carries films with forces per length Ff (front), Fb (back), tension positive; Fsum = Ff+Fb, Fdif = Ff−Fb. Through-thickness stress vanishes.

p11, p12, p44 are cubic stiffnesses; q11, q12 isotropic ones (Young's modulus Ee, Poisson's ratio nu, parametrised by sv). Mx, Ms: biaxial modulus; Ga = (p11−p12)/2, Gb = p44, Gs = (Ga+Gb)/2. ex, ey, exy: in-plane tensor strains; ez: through-thickness strain, ezs its relaxed value; We: energy density. em, km: preferred midplane strain and curvature.

At radius r, the trial deflection is kk·r²/2 and the radial displacement em·r + urad, with urad's coefficients aa, bb. erad, ehoop: radial and hoop von Kármán midplane strains minus em; pp = 4bb+kk²/2. cc is an added dilation or, in the completed square, pp.

Mf, tf: film biaxial modulus and thickness; etas: film-to-wafer stiffness ratio.
-/

open Real

namespace StrainOfAWaferWithStressed

/-- The derivative of the cubic elastic energy density with respect to the through-thickness strain ez is zero at ez = −(p12/p11)(ex + ey). -/
theorem through_thickness_stress_vanishes_at_relaxed_strain (p11 p12 p44 ex ey exy ezs : ℝ) (hp11 : 0 < p11) (hp12 : 0 < p12) (hp44 : 0 < p44)
    (eezs : ezs = (-p12) / p11 * (ex + ey)) :
    deriv (fun ez ↦ p11 / 2 * (ex ^ 2 + ey ^ 2 + ez ^ 2) + p12 * (ex * ey + ey * ez + ez * ex) + 2 * p44 * exy ^ 2) ezs + p11 = p11 := by
  subst eezs
  have hder : HasDerivAt (fun ez ↦ p11 / 2 * (ex ^ 2 + ey ^ 2 + ez ^ 2) + p12 * (ex * ey + ey * ez + ez * ex) + 2 * p44 * exy ^ 2) _ ((-p12) / p11 * (ex + ey)) :=
    (((((hasDerivAt_id' _).fun_pow 2).const_add (ex ^ 2 + ey ^ 2)).const_mul (p11 / 2)).fun_add (((((hasDerivAt_id' _).const_mul ey).const_add (ex * ey)).fun_add ((hasDerivAt_id' _).mul_const ex)).const_mul p12)).add_const (2 * p44 * exy ^ 2)
  rw [hder.deriv]
  grind

/-- At the relaxed through-thickness strain, the cubic energy density splits into a dilation term Mx/4·(ex + ey)² and two shear terms, where Mx = p11 + p12 − 2·p12²/p11. -/
theorem plane_stress_energy_density (p11 p12 p44 ex ey exy Mx ezs : ℝ) (hp11 : 0 < p11) (hp12 : 0 < p12) (hp44 : 0 < p44)
    (eMx : Mx = p11 + p12 - 2 * p12 ^ 2 / p11) (eezs : ezs = (-p12) / p11 * (ex + ey)) :
    p11 / 2 * (ex ^ 2 + ey ^ 2 + ezs ^ 2) + p12 * (ex * ey + ey * ezs + ezs * ex) + 2 * p44 * exy ^ 2 = Mx / 4 * (ex + ey) ^ 2 + (p11 - p12) / 4 * (ex - ey) ^ 2 + 2 * p44 * exy ^ 2 := by
  subst eezs eMx
  field_simp
  ring

/-- The biaxial modulus of a cubic crystal equals (p11 − p12)(p11 + 2·p12)/p11. -/
theorem biaxial_modulus_factored (p11 p12 Mx : ℝ) (hp11 : 0 < p11) (hp12 : 0 < p12)
    (eMx : Mx = p11 + p12 - 2 * p12 ^ 2 / p11) :
    Mx = (p11 - p12) * (p11 + 2 * p12) / p11 := by
  subst eMx
  field_simp
  ring

/-- For an isotropic solid with Poisson's ratio nu = sv/(2(1 + sv)), sv > 0, that is, between 0 and 1/2, the biaxial modulus equals Ee/(1 − nu). -/
theorem isotropic_biaxial_modulus (Ee sv nu q11 q12 : ℝ) (hEe : 0 < Ee) (hsv : 0 < sv) (hne : (1 + nu) * (1 - 2 * nu) ≠ 0)
    (hne1 : 1 - nu ≠ 0) (hne2 : q11 ≠ 0) (enu : nu = sv / (2 * (1 + sv)))
    (eq11 : q11 = (1 - nu) * Ee / ((1 + nu) * (1 - 2 * nu)))
    (eq12 : q12 = nu * q11 / (1 - nu)) :
    q11 + q12 - 2 * q12 ^ 2 / q11 = Ee / (1 - nu) := by
  subst eq12 eq11 enu
  field_simp
  ring

/-- Adding a uniform dilation cc to both ex and ey changes the energy density by Ms·cc·(ex + ey) + Ms·cc². -/
theorem energy_density_with_added_dilation (Ms Ga Gb ex ey exy cc We : ℝ) (hMs : 0 < Ms) (hGa : 0 < Ga) (hGb : 0 < Gb)
    (eWe : We = Ms / 4 * (ex + ey) ^ 2 + Ga / 2 * (ex - ey) ^ 2 + 2 * Gb * exy ^ 2) :
    Ms / 4 * (ex + ey + 2 * cc) ^ 2 + Ga / 2 * (ex - ey) ^ 2 + 2 * Gb * exy ^ 2 = We + Ms * cc * (ex + ey) + Ms * cc ^ 2 := by
  subst eWe
  ring

/-- With the free wafer's linear-theory midplane strain em = −Fsum/(Ms·hh) and curvature km = 6·Fdif/(Ms·hh²), the front-surface strain em − (hh/2)·km equals −(4·Ff − 2·Fb)/(Ms·hh). -/
theorem front_surface_strain_of_free_wafer (Ms hh Ff Fb Fsum em Fdif km : ℝ) (hMs : 0 < Ms) (hhh : 0 < hh) (eFsum : Fsum = Ff + Fb)
    (eem : em = (-Fsum) / (Ms * hh)) (eFdif : Fdif = Ff - Fb)
    (ekm : km = 6 * Fdif / (Ms * hh ^ 2)) :
    em - hh / 2 * km = (-(4 * Ff - 2 * Fb)) / (Ms * hh) := by
  subst ekm eFdif eem eFsum
  field_simp
  ring

/-- For the trial deflection and displacement, the radial and hoop midplane strains, each measured from em, add up to 2·aa + pp·r². -/
theorem trial_radial_and_hoop_strain_sum (r aa bb kk urad ehoop erad pp : ℝ) (hr : 0 < r) (eurad : urad = aa * r + bb * r ^ 3)
    (eehoop : ehoop = urad / r)
    (eerad : erad = deriv (fun r ↦ aa * r + bb * r ^ 3) r + (deriv (fun r ↦ kk * r ^ 2 / 2) r) ^ 2 / 2)
    (epp : pp = 4 * bb + kk ^ 2 / 2) :
    erad + ehoop = 2 * aa + pp * r ^ 2 := by
  subst epp eerad eehoop eurad
  have hder1 : HasDerivAt (fun r ↦ aa * r + bb * r ^ 3) _ r :=
    ((hasDerivAt_id' _).const_mul aa).fun_add (((hasDerivAt_id' _).fun_pow 3).const_mul bb)
  have hder2 : HasDerivAt (fun r ↦ kk * r ^ 2 / 2) _ r :=
    (((hasDerivAt_id' _).fun_pow 2).const_mul kk).div_const 2
  rw [hder1.deriv, hder2.deriv]
  field_simp
  ring

/-- For the trial deflection and displacement, the radial midplane strain exceeds the hoop strain by (pp + kk²/2)·r²/2. -/
theorem trial_radial_and_hoop_strain_difference (r aa bb kk urad ehoop erad pp : ℝ) (hr : 0 < r) (eurad : urad = aa * r + bb * r ^ 3)
    (eehoop : ehoop = urad / r)
    (eerad : erad = deriv (fun r ↦ aa * r + bb * r ^ 3) r + (deriv (fun r ↦ kk * r ^ 2 / 2) r) ^ 2 / 2)
    (epp : pp = 4 * bb + kk ^ 2 / 2) :
    erad - ehoop = (pp + kk ^ 2 / 2) * r ^ 2 / 2 := by
  subst epp eerad eehoop eurad
  have hder1 : HasDerivAt (fun r ↦ aa * r + bb * r ^ 3) _ r :=
    ((hasDerivAt_id' _).const_mul aa).fun_add (((hasDerivAt_id' _).fun_pow 3).const_mul bb)
  have hder2 : HasDerivAt (fun r ↦ kk * r ^ 2 / 2) _ r :=
    (((hasDerivAt_id' _).fun_pow 2).const_mul kk).div_const 2
  rw [hder1.deriv, hder2.deriv]
  field_simp
  ring

/-- The factor Ms·cc² + 2·Gs·(cc + kk²/2)² in the trial stretching energy, with cc standing for pp, equals a square that vanishes at cc = −Gs·kk²/(Ms + 2·Gs), weighted by Ms + 2·Gs, plus the remainder Ms·Gs·kk⁴/(2(Ms + 2·Gs)). -/
theorem trial_stretching_energy_completed_square (Ms Gs cc kk : ℝ) (hMs : 0 < Ms) (hGs : 0 < Gs) :
    Ms * cc ^ 2 + 2 * Gs * (cc + kk ^ 2 / 2) ^ 2 = (Ms + 2 * Gs) * (cc + Gs * kk ^ 2 / (Ms + 2 * Gs)) ^ 2 + Ms * Gs * kk ^ 4 / (2 * (Ms + 2 * Gs)) := by
  field_simp
  ring

/-- Take the strain of the flattened wafer with n identical films, each of force Ff, as −n·Ff/(Ms·hh·(1 + n·etas)), where etas = Mf·tf/(Ms·hh). If the one-film strain is nonzero, the ratio of the two-film strain to it is 2(1 + etas)/(1 + 2·etas). -/
theorem two_film_to_one_film_strain_ratio (Ms hh Mf tf Ff etas : ℝ) (hMs : 0 < Ms) (hhh : 0 < hh) (hMf : 0 < Mf) (htf : 0 < tf)
    (hne : (-1) * Ff / (Ms * hh * (1 + 1 * (Mf * tf / (Ms * hh)))) ≠ 0)
    (eetas : etas = Mf * tf / (Ms * hh)) :
    (-2) * Ff / (Ms * hh * (1 + 2 * (Mf * tf / (Ms * hh)))) / ((-1) * Ff / (Ms * hh * (1 + 1 * (Mf * tf / (Ms * hh))))) = 2 * (1 + etas) / (1 + 2 * etas) := by
  subst eetas
  grind

/-- With film stiffness included, the two-film to one-film strain ratio 2(1 + etas)/(1 + 2·etas) falls short of two by 2·etas/(1 + 2·etas). -/
theorem strain_ratio_shortfall_from_two (Ms hh Mf tf etas : ℝ) (hMs : 0 < Ms) (hhh : 0 < hh) (hMf : 0 < Mf) (htf : 0 < tf)
    (eetas : etas = Mf * tf / (Ms * hh)) :
    2 - 2 * (1 + etas) / (1 + 2 * etas) = 2 * etas / (1 + 2 * etas) := by
  subst eetas
  field_simp
  ring

end StrainOfAWaferWithStressed
